import Mathlib

/-!
# Hydrogen fluxes at the surface and the front of a modified layer with first-order loss

Hydrogen atoms enter a planar model film of hydrogenated amorphous silicon. They diffuse through the already modified layer, are lost inside it with first-order rate constant k_r, and react at once at its buried boundary, the front. The depth z is measured inward from the surface, and fluxes count positive inward.

In the theorems, xs is the thickness of the modified layer, Ds is the diffusion coefficient, ls is the diffusion length √(Ds/k_r), and Cs is the concentration of mobile atoms just inside the surface. All four are positive.

The concentration is assumed quasi-steady, so that d²C/dz² = C/ls², with C(0) = Cs and C(xs) = 0. The theorems take the resulting profile C(z) = Cs·sinh((xs − z)/ls)/sinh(xs/ls) as given and evaluate the diffusive flux −Ds·dC/dz at the two boundaries of the layer.
-/

open Real

namespace HydrogenFluxesAtTheSurfaceAnd

/-- For the quasi-steady profile, the inward flux −Ds·dC/dz at the surface z = 0 equals Ds·Cs·cosh(xs/ls)/(ls·sinh(xs/ls)). -/
theorem diffusive_flux_at_surface (xs ls Ds Cs : ℝ) (hxs : 0 < xs) (hls : 0 < ls) (hDs : 0 < Ds) (hCs : 0 < Cs) :
    (-Ds) * deriv (fun z ↦ Cs * sinh ((xs - z) / ls) / sinh (xs / ls)) 0 = Ds * Cs * cosh (xs / ls) / (ls * sinh (xs / ls)) := by
  have hder : HasDerivAt (fun z ↦ Cs * sinh ((xs - z) / ls) / sinh (xs / ls)) _ 0 :=
    ((((hasDerivAt_id' _).const_sub xs).div_const ls).sinh.const_mul Cs).div_const (sinh (xs / ls))
  rw [hder.deriv]
  ring

/-- For the quasi-steady profile, the inward flux −Ds·dC/dz at the front z = xs equals Ds·Cs/(ls·sinh(xs/ls)). -/
theorem diffusive_flux_at_front (xs ls Ds Cs : ℝ) (hxs : 0 < xs) (hls : 0 < ls) (hDs : 0 < Ds) (hCs : 0 < Cs) :
    (-Ds) * deriv (fun z ↦ Cs * sinh ((xs - z) / ls) / sinh (xs / ls)) xs = Ds * Cs / (ls * sinh (xs / ls)) := by
  have hder : HasDerivAt (fun z ↦ Cs * sinh ((xs - z) / ls) / sinh (xs / ls)) _ xs :=
    ((((hasDerivAt_id' _).const_sub xs).div_const ls).sinh.const_mul Cs).div_const (sinh (xs / ls))
  rw [hder.deriv]
  simp
  ring

end HydrogenFluxesAtTheSurfaceAnd
